import Mathlib

/-!
# Elastic energy of composition waves and the coherent spinodal in cubic alloys

A weak composition wave runs through a large, unloaded cubic crystal whose lattice planes stay continuous. The constant elastic constants are p = C₁₁, q = C₁₂ and s = C₄₄, with Ms = p + 2q and A = 2C₄₄/(p − q). The stress-free strain ee, equal in all directions, comes from the local composition change; w is the derivative, along the wave direction, of the displacement in that direction. Minimized over the displacement, the elastic energy density is Y·ee², and ratio is Y for [111] divided by Y for [100]. The alloy is a regular solution with interaction parameter Ω and no gradient energy. lam = η²YVₘ/Ω, where η = d ln a/dc, a is the lattice parameter, c the mole fraction and Vₘ the molar volume. z = (1 − T/T_c)/lam, where T is the temperature and T_c = Ω/(2R).
-/

open Real

namespace ElasticEnergyOfCompositionWavesAnd

/-- For a wave along [100], the derivative of the elastic energy density with respect to w is C₁₁w − Ms·ee. -/
theorem deriv_elastic_energy_100 (p q ee w Ms : ℝ) (hp : 0 < p) (hq : 0 < q) (eMs : Ms = p + 2 * q) :
    deriv (fun w ↦ p / 2 * ((w - ee) ^ 2 + 2 * ee ^ 2) + q * (ee ^ 2 - 2 * ee * (w - ee))) w = p * w - Ms * ee := by
  subst eMs
  have hder : HasDerivAt (fun w ↦ p / 2 * ((w - ee) ^ 2 + 2 * ee ^ 2) + q * (ee ^ 2 - 2 * ee * (w - ee))) _ w :=
    (((((hasDerivAt_id' _).sub_const ee).fun_pow 2).add_const (2 * ee ^ 2)).const_mul (p / 2)).fun_add (((((hasDerivAt_id' _).sub_const ee).const_mul (2 * ee)).const_sub (ee ^ 2)).const_mul q)
  rw [hder.deriv]
  ring

/-- For a wave along [100] with w = Ms·ee/C₁₁, the elastic energy density is Ms(C₁₁ − C₁₂)/C₁₁ times ee². -/
theorem elastic_energy_100_at_relaxed_displacement (p q ee Ms : ℝ) (hp : 0 < p) (hq : 0 < q) (eMs : Ms = p + 2 * q) :
    p / 2 * ((Ms * ee / p - ee) ^ 2 + 2 * ee ^ 2) + q * (ee ^ 2 - 2 * ee * (Ms * ee / p - ee)) = Ms * (p - q) / p * ee ^ 2 := by
  subst eMs
  field_simp
  ring

/-- For a wave along [111] whose displacement derivative along the wave is 3Ms·ee/(Ms + 4C₄₄), the elastic energy density is 6C₄₄Ms/(Ms + 4C₄₄) times ee². -/
theorem elastic_energy_111_at_relaxed_displacement (p q s ee Ms : ℝ) (hp : 0 < p) (hq : 0 < q) (hs : 0 < s) (eMs : Ms = p + 2 * q) :
    3 * (p + 2 * q) / 2 * (3 * Ms * ee / (Ms + 4 * s) / 3 - ee) ^ 2 + 6 * s * (3 * Ms * ee / (Ms + 4 * s) / 3) ^ 2 = 6 * s * Ms / (Ms + 4 * s) * ee ^ 2 := by
  subst eMs
  field_simp
  ring

/-- For lam < 1 and z ≥ 1, the full width of the coherent spinodal in mole fraction, √(1 − T/((1 − lam)T_c)), equals √(lam(z − 1)/(1 − lam)) at T = (1 − lam·z)T_c. -/
theorem coherent_spinodal_width_eq (lam z : ℝ) (hlam : 0 < lam) (hz : 0 < z) (hne : 1 - lam ≠ 0) :
    √(1 - (1 - lam * z) / (1 - lam)) = √(lam * (z - 1) / (1 - lam)) := by
  field_simp
  ring

/-- The modulus Y for [111] divided by that for [100] equals 3A·C₁₁/(Ms + 2A(C₁₁ − C₁₂)). -/
theorem modulus_ratio_111_to_100 (p q A Ms ratio : ℝ) (hp : 0 < p) (hq : 0 < q) (hA : 0 < A)
    (hne : Ms + 2 * A * (p - q) ≠ 0) (hne1 : Ms * (p - q) / p ≠ 0)
    (hne2 : Ms + 4 * (A * (p - q) / 2) ≠ 0) (eMs : Ms = p + 2 * q)
    (eratio : ratio = 3 * A * p / (Ms + 2 * A * (p - q))) :
    6 * (A * (p - q) / 2) * Ms / (Ms + 4 * (A * (p - q) / 2)) / (Ms * (p - q) / p) = ratio := by
  subst eratio eMs
  grind

/-- The modulus Y for [100] equals E/(1 − ν) with E = Ms(C₁₁ − C₁₂)/(C₁₁ + C₁₂) and ν = C₁₂/(C₁₁ + C₁₂). In an isotropic crystal, these are Young's modulus and Poisson's ratio. -/
theorem modulus_100_eq_young_div_one_sub_poisson (p q Ms : ℝ) (hp : 0 < p) (hq : 0 < q) (hne : 1 - q / (p + q) ≠ 0) (eMs : Ms = p + 2 * q) :
    Ms * (p - q) / p = Ms * (p - q) / (p + q) / (1 - q / (p + q)) := by
  subst eMs
  grind

end ElasticEnergyOfCompositionWavesAnd
